import Mathlib

/-!
# Plateau and saturation fields of an unbalanced synthetic antiferromagnet

Two uniformly magnetised, isotropic layers have moments per area a1 > a2 > 0 and antiferromagnetic bilinear coupling Js > 0 (energy per area). An in-plane field H is applied, with Bs = μ₀H. The signed in-plane angles of moments 1 and 2 from the field are x and y. The energy per area, lowest in equilibrium, is Js·cos(x−y) − Bs·(a1·cos x + a2·cos y).

For a net moment per area of size z along the field, this equals z²/(2·ks) − Bs·z − Cs, where ks = a1·a2/Js and Cs = Js·(a1²+a2²)/(2·a1·a2). With rising field, z stays at a1−a2 (antiparallel plateau), follows ks·Bs (canted state), then saturates at a1+a2. Bps = Js·(1/a2−1/a1) is μ₀ times the field ending the plateau, and Bss = Js·(1/a1+1/a2) is μ₀ times the saturation field.
-/

open Real

namespace PlateauAndSaturationFieldsOfAn

/-- With the net moment z along the field, the energy per area equals (z − ks·Bs)²/(2·ks) plus terms that do not contain z. -/
theorem energy_completed_square_in_net_moment (a1 a2 Js Bs z Cs ks : ℝ) (ha1 : 0 < a1) (ha2 : 0 < a2) (hJs : 0 < Js) (hBs : 0 < Bs)
    (hz : 0 < z) (eCs : Cs = Js * (a1 ^ 2 + a2 ^ 2) / (2 * a1 * a2))
    (eks : ks = a1 * a2 / Js) :
    z ^ 2 / (2 * ks) - Bs * z - Cs = (z - ks * Bs) ^ 2 / (2 * ks) - ks * Bs ^ 2 / 2 - Cs := by
  subst eks eCs
  field_simp
  ring

/-- The value of Bs at which the canted moment ks·Bs equals the antiparallel moment a1 − a2 is Bps. -/
theorem canted_line_meets_plateau_at_plateau_field (a1 a2 Js Bps ks : ℝ) (ha1 : 0 < a1) (ha2 : 0 < a2) (hJs : 0 < Js)
    (eBps : Bps = Js * (1 / a2 - 1 / a1)) (eks : ks = a1 * a2 / Js) :
    (a1 - a2) / ks = Bps := by
  subst eks eBps
  field_simp

/-- The value of Bs at which the canted moment ks·Bs equals the parallel moment a1 + a2 is Bss. -/
theorem canted_line_meets_full_moment_at_saturation_field (a1 a2 Js Bss ks : ℝ) (ha1 : 0 < a1) (ha2 : 0 < a2) (hJs : 0 < Js)
    (eBss : Bss = Js * (1 / a1 + 1 / a2)) (eks : ks = a1 * a2 / Js) :
    (a1 + a2) / ks = Bss := by
  subst eks eBss
  field_simp
  ring

/-- For net moment ks·Bs, the law-of-cosines expression for the cosine of the angle between layer 2 and the field equals (Bs² − Bps·Bss)/(Bs·(Bss − Bps)). -/
theorem canted_cos_layer_two_from_boundary_fields (a1 a2 Js Bs Bps Bss ks : ℝ) (ha1 : 0 < a1) (ha2 : 0 < a2) (hJs : 0 < Js) (hBs : 0 < Bs)
    (hne : Bs * (Bss - Bps) ≠ 0) (eBps : Bps = Js * (1 / a2 - 1 / a1))
    (eBss : Bss = Js * (1 / a1 + 1 / a2)) (eks : ks = a1 * a2 / Js) :
    ((ks * Bs) ^ 2 + a2 ^ 2 - a1 ^ 2) / (2 * ks * Bs * a2) = (Bs ^ 2 - Bps * Bss) / (Bs * (Bss - Bps)) := by
  subst eks eBss eBps
  grind

/-- For net moment ks·Bs, the law-of-cosines expression for the cosine of the angle between the two moments equals (2·Bs² − Bps² − Bss²)/(Bss² − Bps²). -/
theorem canted_cos_interlayer_angle_from_boundary_fields (a1 a2 Js Bs Bps Bss ks : ℝ) (ha1 : 0 < a1) (ha2 : 0 < a2) (hJs : 0 < Js) (hBs : 0 < Bs)
    (hne : Bss ^ 2 - Bps ^ 2 ≠ 0) (eBps : Bps = Js * (1 / a2 - 1 / a1))
    (eBss : Bss = Js * (1 / a1 + 1 / a2)) (eks : ks = a1 * a2 / Js) :
    ((ks * Bs) ^ 2 - a1 ^ 2 - a2 ^ 2) / (2 * a1 * a2) = (2 * Bs ^ 2 - Bps ^ 2 - Bss ^ 2) / (Bss ^ 2 - Bps ^ 2) := by
  subst eks eBss eBps
  grind

/-- The derivative of the in-plane energy per area with respect to the angle x of layer 1 is −Js·sin(x − y) + Bs·a1·sin x. -/
theorem energy_derivative_in_layer_one_angle (a1 a2 Js Bs x y : ℝ) (ha1 : 0 < a1) (ha2 : 0 < a2) (hJs : 0 < Js) (hBs : 0 < Bs) :
    deriv (fun x ↦ Js * cos (x - y) - Bs * (a1 * cos x + a2 * cos y)) x = (-Js) * sin (x - y) + Bs * a1 * sin x := by
  have hder : HasDerivAt (fun x ↦ Js * cos (x - y) - Bs * (a1 * cos x + a2 * cos y)) _ x :=
    (((hasDerivAt_id' _).sub_const y).cos.const_mul Js).fun_sub ((((hasDerivAt_id' _).cos.const_mul a1).add_const (a2 * cos y)).const_mul Bs)
  rw [hder.deriv]
  ring

/-- The derivative of the in-plane energy per area with respect to the angle y of layer 2 is Js·sin(x − y) + Bs·a2·sin y. -/
theorem energy_derivative_in_layer_two_angle (a1 a2 Js Bs x y : ℝ) (ha1 : 0 < a1) (ha2 : 0 < a2) (hJs : 0 < Js) (hBs : 0 < Bs) :
    deriv (fun y ↦ Js * cos (x - y) - Bs * (a1 * cos x + a2 * cos y)) y = Js * sin (x - y) + Bs * a2 * sin y := by
  have hder : HasDerivAt (fun y ↦ Js * cos (x - y) - Bs * (a1 * cos x + a2 * cos y)) _ y :=
    (((hasDerivAt_id' _).const_sub x).cos.const_mul Js).fun_sub ((((hasDerivAt_id' _).cos.const_mul a2).const_add (a1 * cos x)).const_mul Bs)
  rw [hder.deriv]
  ring

/-- At Bs = Bps, the antiparallel energy −Js − Bs·(a1 − a2) equals the canted energy −Cs − ks·Bs²/2. -/
theorem antiparallel_and_canted_energies_agree_at_plateau_field (a1 a2 Js Bps Cs ks : ℝ) (ha1 : 0 < a1) (ha2 : 0 < a2) (hJs : 0 < Js)
    (eBps : Bps = Js * (1 / a2 - 1 / a1)) (eCs : Cs = Js * (a1 ^ 2 + a2 ^ 2) / (2 * a1 * a2))
    (eks : ks = a1 * a2 / Js) :
    (-Js) - Bps * (a1 - a2) = (-Cs) - ks * Bps ^ 2 / 2 := by
  subst eks eCs eBps
  field_simp
  ring

/-- At Bs = Bss, the parallel energy Js − Bs·(a1 + a2) equals the canted energy −Cs − ks·Bs²/2. -/
theorem parallel_and_canted_energies_agree_at_saturation_field (a1 a2 Js Bss Cs ks : ℝ) (ha1 : 0 < a1) (ha2 : 0 < a2) (hJs : 0 < Js)
    (eBss : Bss = Js * (1 / a1 + 1 / a2)) (eCs : Cs = Js * (a1 ^ 2 + a2 ^ 2) / (2 * a1 * a2))
    (eks : ks = a1 * a2 / Js) :
    Js - Bss * (a1 + a2) = (-Cs) - ks * Bss ^ 2 / 2 := by
  subst eks eCs eBss
  field_simp
  ring

/-- The difference of the saturation field and the field ending the plateau, divided by their sum, equals the moment ratio a2/a1. -/
theorem moment_ratio_from_boundary_fields (a1 a2 Js Bps Bss : ℝ) (ha1 : 0 < a1) (ha2 : 0 < a2) (hJs : 0 < Js) (hne : Bss + Bps ≠ 0)
    (eBps : Bps = Js * (1 / a2 - 1 / a1)) (eBss : Bss = Js * (1 / a1 + 1 / a2)) :
    (Bss - Bps) / (Bss + Bps) = a2 / a1 := by
  subst eBss eBps
  grind

/-- The coupling Js equals the saturation moment a1 + a2 times (Bss² − Bps²)/(4·Bss). -/
theorem coupling_from_boundary_fields_and_saturation_moment (a1 a2 Js Bps Bss : ℝ) (ha1 : 0 < a1) (ha2 : 0 < a2) (hJs : 0 < Js)
    (eBps : Bps = Js * (1 / a2 - 1 / a1)) (eBss : Bss = Js * (1 / a1 + 1 / a2)) :
    (a1 + a2) * (Bss ^ 2 - Bps ^ 2) / (4 * Bss) = Js := by
  subst eBss eBps
  field_simp
  ring

end PlateauAndSaturationFieldsOfAn
